import Mathlib

/-!
# Energy, power and wavefront decay on a resistive transmission line

A matched source applies a voltage step to a uniform line with series resistance rr, inductance Ls = Z/v and capacitance Cs = 1/(Z·v), all per length. Z is the impedance, v the wave speed, gs = rr/(2·Ls) the damping rate, x the distance from the driver and t the time.

Voltage Vt and current It define the forward wave aw = (Vt + Z·It)/2 and backward wave bw = (Vt − Z·It)/2. Ut = Cs·(aw² + bw²) is the stored energy per length, and Pt = v·Cs·(aw² − bw²) the forward power. The first three theorems are stated only for the sample profiles Vt = x·t² + sin(x)·exp(−t) and It = x·cos(x + 2t), which are not claimed to solve the line equations.

The last two take as given the first wavefront's height af = exp(−rr·x/(2Z))/2, for unit supply voltage. The current just behind the front is af/Z.
-/

open Real

namespace EnergyPowerAndWavefrontDecayOn

/-- For the sample voltage and current, the energy per length Cs·(aw² + bw²) equals the capacitive energy Cs·Vt²/2 plus the inductive energy Ls·It²/2. -/
theorem stored_energy_from_waves_for_sample_profiles (x t Z v Cs It Ls Vt aw bw Ut : ℝ) (hx : 0 < x) (ht : 0 < t) (hZ : 0 < Z) (hv : 0 < v)
    (eCs : Cs = 1 / (Z * v)) (eIt : It = x * cos (x + 2 * t)) (eLs : Ls = Z / v)
    (eVt : Vt = x * t ^ 2 + sin x * exp (-t)) (eaw : aw = (Vt + Z * It) / 2)
    (ebw : bw = (Vt - Z * It) / 2) (eUt : Ut = Cs * (aw ^ 2 + bw ^ 2)) :
    Ut = Cs * Vt ^ 2 / 2 + Ls * It ^ 2 / 2 := by
  subst eUt ebw eaw eVt eLs eIt eCs
  field_simp
  ring

/-- For the sample voltage and current, the power v·Cs·(aw² − bw²) equals voltage times current. -/
theorem power_from_waves_for_sample_profiles (x t Z v It Cs Vt aw bw Pt : ℝ) (hx : 0 < x) (ht : 0 < t) (hZ : 0 < Z) (hv : 0 < v)
    (eIt : It = x * cos (x + 2 * t)) (eCs : Cs = 1 / (Z * v))
    (eVt : Vt = x * t ^ 2 + sin x * exp (-t)) (eaw : aw = (Vt + Z * It) / 2)
    (ebw : bw = (Vt - Z * It) / 2) (ePt : Pt = v * Cs * (aw ^ 2 - bw ^ 2)) :
    Pt = Vt * It := by
  subst ePt ebw eaw eVt eCs eIt
  field_simp
  ring

/-- For the sample voltage and current, the energy flux Pt − v·Ut past a point moving forward at the wave speed equals −2·v·Cs·bw². -/
theorem energy_flux_past_moving_point_for_sample_profiles (x t Z v Cs It Vt aw bw Pt Ut : ℝ) (hx : 0 < x) (ht : 0 < t) (hZ : 0 < Z) (hv : 0 < v)
    (eCs : Cs = 1 / (Z * v)) (eIt : It = x * cos (x + 2 * t))
    (eVt : Vt = x * t ^ 2 + sin x * exp (-t)) (eaw : aw = (Vt + Z * It) / 2)
    (ebw : bw = (Vt - Z * It) / 2) (ePt : Pt = v * Cs * (aw ^ 2 - bw ^ 2))
    (eUt : Ut = Cs * (aw ^ 2 + bw ^ 2)) :
    Pt - v * Ut = (-2) * v * Cs * bw ^ 2 := by
  subst eUt ePt ebw eaw eVt eIt eCs
  ring

/-- For the given front height af, the wave speed times the derivative of af with respect to x equals −gs·af. -/
theorem front_height_decays_at_damping_rate (x Z v rr af Ls gs : ℝ) (hx : 0 < x) (hZ : 0 < Z) (hv : 0 < v) (hrr : 0 < rr)
    (eaf : af = exp ((-rr) * x / (2 * Z)) / 2) (eLs : Ls = Z / v) (egs : gs = rr / (2 * Ls)) :
    v * deriv (fun x ↦ exp ((-rr) * x / (2 * Z)) / 2) x = (-gs) * af := by
  subst egs eLs eaf
  have hder : HasDerivAt (fun x ↦ exp ((-rr) * x / (2 * Z)) / 2) _ x :=
    (((hasDerivAt_id' _).const_mul (-rr)).div_const (2 * Z)).exp.div_const 2
  rw [hder.deriv]
  field_simp

/-- For the given front height af, the derivative of the front power af²/Z with respect to x equals −rr·(af/Z)², the negative of the Joule loss per length. -/
theorem front_power_decrease_equals_joule_loss (x Z rr af : ℝ) (hx : 0 < x) (hZ : 0 < Z) (hrr : 0 < rr)
    (eaf : af = exp ((-rr) * x / (2 * Z)) / 2) :
    deriv (fun x ↦ (exp ((-rr) * x / (2 * Z)) / 2) ^ 2 / Z) x = (-rr) * (af / Z) ^ 2 := by
  subst eaf
  have hder : HasDerivAt (fun x ↦ (exp ((-rr) * x / (2 * Z)) / 2) ^ 2 / Z) _ x :=
    (((((hasDerivAt_id' _).const_mul (-rr)).div_const (2 * Z)).exp.div_const 2).fun_pow 2).div_const Z
  rw [hder.deriv]
  ring

end EnergyPowerAndWavefrontDecayOn
